import Mathlib

/-!
# Local moments in a rectangular d band: strong-coupling correction and energy relative to the ferromagnet

Each lattice site has five d orbitals and N electrons; the nonmagnetic band is a rectangle of width W. At zero temperature, mean-field exchange gives a moment m the energy −Im²/4 and splitting Δ = Im; u = I/W. In the local-moment state half the sites carry +m, half −m.

The following formulas are taken as given. For N = 5 and Δ ≫ W, m ≈ 5(1−cW²/(6Δ²)), where Δ ≈ 5I and c is the fraction of hopping variance joining opposite moments. Assuming a rectangular averaged density of states and linear local densities, the local-moment energy is E_A = −(gW/12)(x−1)²/x for 1 < x ≤ √(3/2), where g = 3N(10−N)/10 and x = gu. The saturated ferromagnet, with moment ps = min(N, 10−N) in Bohr magnetons, has E_FM = ps²(W−5I)/20. Both energies are per site, relative to the nonmagnetic state.
-/

open Real

namespace LocalMomentsInARectangularD

/-- For positive W and u and the splitting Δ = 5I = 5uW, the factor W²/(6Δ²) in the strong-coupling correction to the moment at half filling equals 1/(150u²). -/
theorem strong_coupling_correction_in_terms_of_u (W u : ℝ) (hW : 0 < W) (hu : 0 < u) :
    W ^ 2 / (6 * (5 * u * W) ^ 2) = 1 / (150 * u ^ 2) := by
  field_simp
  ring

/-- At g = 5, where x = 5u, the ratio of the expressions for the local-moment energy E_A and the saturated ferromagnetic energy E_FM is 5(5u − 1)/(3·ps²·u), provided W, u and ps are positive and E_FM is nonzero. -/
theorem local_moment_to_ferromagnet_energy_ratio_at_g_eq_five (W u ps : ℝ) (hW : 0 < W) (hu : 0 < u) (hps : 0 < ps)
    (hne : ps ^ 2 * (W - 5 * u * W) / 20 ≠ 0) :
    (-5) * W / 12 * (5 * u - 1) ^ 2 / (5 * u) / (ps ^ 2 * (W - 5 * u * W) / 20) = 5 * (5 * u - 1) / (3 * ps ^ 2 * u) := by
  grind

end LocalMomentsInARectangularD
